import Mathlib

/-!
# Ideality factor of a metal/oxide/n-silicon contact with two classes of interface states

A metal contacts n-type silicon through a thin, charge-free oxide. Interface states of constant density follow either the metal's or the silicon's Fermi level. In the depletion approximation, Gauss's law reads

ya(φ_SM − φ_b) = Q_d + ym(φ_b − φ₀) + ys(φ_b − V − φ₀),

with forward bias V, barrier φ_b, Schottky–Mott barrier φ_SM, neutral level φ₀ and depletion charge Q_d. The band bending is ψ = φ_b − V − constant. The positive capacitances per area are ya (oxide), yk = dQ_d/dψ (depletion layer), and ym and ys (elementary charge squared times the density of metal-tied and silicon-tied states, respectively). The slope sl is dφ_b/dV. For thermionic emission with bias-independent oxide transmission and no image-force lowering, the local ideality factor is n = 1/(1 − sl). The factor x scales both state densities.
-/

open Real

namespace IdealityFactorOfAMetalOxide

/-- The barrier slope sl = (yk + ys)/(ya + ym + yk + ys) satisfies the charge balance differentiated with respect to bias, −ya·sl = (yk + ys)(sl − 1) + ym·sl. -/
theorem barrier_slope_satisfies_differentiated_charge_balance (ya ym ys yk sl : ℝ) (hya : 0 < ya) (hym : 0 < ym) (hys : 0 < ys) (hyk : 0 < yk)
    (esl : sl = (yk + ys) / (ya + ym + yk + ys)) :
    (-ya) * sl = (yk + ys) * (sl - 1) + ym * sl := by
  subst esl
  field_simp
  ring

/-- For the barrier slope sl = (yk + ys)/(ya + ym + yk + ys), with 1 − sl ≠ 0, the ideality factor 1/(1 − sl) equals 1 + (yk + ys)/(ya + ym). -/
theorem ideality_factor_eq_one_add_capacitance_ratio (ya ym ys yk sl : ℝ) (hya : 0 < ya) (hym : 0 < ym) (hys : 0 < ys) (hyk : 0 < yk)
    (hne : 1 - sl ≠ 0) (esl : sl = (yk + ys) / (ya + ym + yk + ys)) :
    1 / (1 - sl) = 1 + (yk + ys) / (ya + ym) := by
  subst esl
  grind

/-- With both state densities multiplied by x > 0 and the depletion width, hence yk, held fixed, the derivative of n − 1 = (yk + x·ys)/(ya + x·ym) with respect to x is (ys·ya − yk·ym)/(ya + x·ym)². -/
theorem deriv_excess_ideality_scaling_both_densities_at_fixed_width (ya ym ys yk x : ℝ) (hya : 0 < ya) (hym : 0 < ym) (hys : 0 < ys) (hyk : 0 < yk)
    (hx : 0 < x) :
    deriv (fun x ↦ (yk + x * ys) / (ya + x * ym)) x = (ys * ya - yk * ym) / (ya + x * ym) ^ 2 := by
  have hder : HasDerivAt (fun x ↦ (yk + x * ys) / (ya + x * ym)) _ x :=
    (((hasDerivAt_id' _).mul_const ys).const_add yk).fun_div (((hasDerivAt_id' _).mul_const ym).const_add ya) (by positivity)
  rw [hder.deriv]
  ring

end IdealityFactorOfAMetalOxide
